import Mathlib

/-!
# Charge sharing between a DRAM cell and its bitline

A DRAM cell capacitor c1, initially at voltage u, is connected through an access path to a floating bitline of capacitance c2, initially at w. Both capacitances are constant, no charge leaks, and the cell plate is held at voltage p. The common final voltage is f. For a path of constant resistance Rr, uct and ubt are the cell and bitline voltages at time t. For a square-law transistor in its triode range, b1 is the gain factor, W1 the word-line voltage minus the threshold voltage, and vv the cell voltage ucv minus the bitline voltage ubv. With C = c1·c2/(c1+c2), the scaled time is s = b1·(W1−f)·t/C, xs = vv/(u−w) is the remaining fraction of the voltage difference, and m = (c2−c1)·(u−w)/(2·(c1+c2)·(W1−f)).
-/

open Real

namespace ChargeSharingBetweenADramCell

/-- The field energy lost by the two capacitors between the initial and final states, plus the work done by the plate supply, equals half the series capacitance times the square of the initial voltage difference. -/
theorem energy_balance_of_charge_sharing (c1 c2 u w p f : ℝ) (hc1 : 0 < c1) (hc2 : 0 < c2)
    (ef : f = (c1 * u + c2 * w) / (c1 + c2)) :
    c1 * (u - p) ^ 2 / 2 - c1 * (f - p) ^ 2 / 2 + c2 * w ^ 2 / 2 - c2 * f ^ 2 / 2 + p * c1 * (u - f) = c1 * c2 / (c1 + c2) * (u - w) ^ 2 / 2 := by
  subst ef
  field_simp
  ring

/-- With a constant resistance as the path, the exponential expression for the cell voltage satisfies the cell's node equation: capacitance times rate of voltage change equals minus the current from cell to bitline. -/
theorem cell_voltage_satisfies_node_equation_for_resistor (c1 c2 Rr t u w f ubt uct : ℝ) (hc1 : 0 < c1) (hc2 : 0 < c2) (hRr : 0 < Rr) (ht : 0 < t)
    (ef : f = (c1 * u + c2 * w) / (c1 + c2))
    (eubt : ubt = f - c1 / (c1 + c2) * (u - w) * exp ((-t) * (c1 + c2) / (Rr * c1 * c2)))
    (euct : uct = f + c2 / (c1 + c2) * (u - w) * exp ((-t) * (c1 + c2) / (Rr * c1 * c2))) :
    c1 * deriv (fun t ↦ (c1 * u + c2 * w) / (c1 + c2) + c2 / (c1 + c2) * (u - w) * exp ((-t) * (c1 + c2) / (Rr * c1 * c2))) t = (-(uct - ubt)) / Rr := by
  subst euct eubt ef
  have hder : HasDerivAt (fun t ↦ (c1 * u + c2 * w) / (c1 + c2) + c2 / (c1 + c2) * (u - w) * exp ((-t) * (c1 + c2) / (Rr * c1 * c2))) _ t :=
    ((((hasDerivAt_id' _).fun_neg.mul_const (c1 + c2)).div_const (Rr * c1 * c2)).exp.const_mul (c2 / (c1 + c2) * (u - w))).const_add ((c1 * u + c2 * w) / (c1 + c2))
  rw [hder.deriv]
  field_simp
  ring

/-- With the same resistance, the exponential expression for the bitline voltage satisfies the bitline's node equation: capacitance times rate of voltage change equals the current from cell to bitline. -/
theorem bitline_voltage_satisfies_node_equation_for_resistor (c1 c2 Rr t u w f ubt uct : ℝ) (hc1 : 0 < c1) (hc2 : 0 < c2) (hRr : 0 < Rr) (ht : 0 < t)
    (ef : f = (c1 * u + c2 * w) / (c1 + c2))
    (eubt : ubt = f - c1 / (c1 + c2) * (u - w) * exp ((-t) * (c1 + c2) / (Rr * c1 * c2)))
    (euct : uct = f + c2 / (c1 + c2) * (u - w) * exp ((-t) * (c1 + c2) / (Rr * c1 * c2))) :
    c2 * deriv (fun t ↦ (c1 * u + c2 * w) / (c1 + c2) - c1 / (c1 + c2) * (u - w) * exp ((-t) * (c1 + c2) / (Rr * c1 * c2))) t = (uct - ubt) / Rr := by
  subst euct eubt ef
  have hder : HasDerivAt (fun t ↦ (c1 * u + c2 * w) / (c1 + c2) - c1 / (c1 + c2) * (u - w) * exp ((-t) * (c1 + c2) / (Rr * c1 * c2))) _ t :=
    ((((hasDerivAt_id' _).fun_neg.mul_const (c1 + c2)).div_const (Rr * c1 * c2)).exp.const_mul (c1 / (c1 + c2) * (u - w))).const_sub ((c1 * u + c2 * w) / (c1 + c2))
  rw [hder.deriv]
  field_simp
  ring

/-- With the bitline as the source, the triode law gives the cell-to-bitline current b1·vv·(W1 − f − κ·vv), where κ = (c2 − c1)/(2·(c1 + c2)). -/
theorem triode_current_with_bitline_as_source (c1 c2 b1 u w W1 vv f ubv : ℝ) (hc1 : 0 < c1) (hc2 : 0 < c2) (hb1 : 0 < b1)
    (ef : f = (c1 * u + c2 * w) / (c1 + c2)) (eubv : ubv = f - c1 / (c1 + c2) * vv) :
    b1 * ((W1 - ubv) * vv - vv ^ 2 / 2) = b1 * vv * (W1 - f - (c2 - c1) / (2 * (c1 + c2)) * vv) := by
  subst eubv ef
  field_simp
  ring

/-- With the cell as the source, the triode law for the reversed current, after a change of sign, gives the same expression b1·vv·(W1 − f − κ·vv), where κ = (c2 − c1)/(2·(c1 + c2)). -/
theorem triode_current_with_cell_as_source (c1 c2 b1 u w W1 vv f ucv : ℝ) (hc1 : 0 < c1) (hc2 : 0 < c2) (hb1 : 0 < b1)
    (ef : f = (c1 * u + c2 * w) / (c1 + c2)) (eucv : ucv = f + c2 / (c1 + c2) * vv) :
    (-b1) * ((W1 - ucv) * (-vv) - vv ^ 2 / 2) = b1 * vv * (W1 - f - (c2 - c1) / (2 * (c1 + c2)) * vv) := by
  subst eucv ef
  field_simp
  ring

/-- For positive m, the function x(s) = 1/(m + (1 − m)·eˢ) satisfies the scaled equation for the voltage difference across the transistor, dx/ds = −x·(1 − m·x), wherever its denominator is nonzero and s is positive. -/
theorem scaled_voltage_difference_satisfies_transistor_equation (s m xs : ℝ) (hs : 0 < s) (hm : 0 < m) (hne : m + (1 - m) * exp s ≠ 0)
    (exs : xs = 1 / (m + (1 - m) * exp s)) :
    deriv (fun s ↦ 1 / (m + (1 - m) * exp s)) s = (-xs) * (1 - m * xs) := by
  subst exs
  have hder : HasDerivAt (fun s ↦ 1 / (m + (1 - m) * exp s)) _ s :=
    (hasDerivAt_const _ 1).fun_div (((hasDerivAt_id' _).exp.const_mul (1 - m)).const_add m) hne
  rw [hder.deriv]
  field_simp
  ring

end ChargeSharingBetweenADramCell
